import Mathlib

/-!
# Slip correction of a small sphere at vanishing diameter

A spherical particle of diameter d diffuses in a gas with mean free path λ. Its diffusivity contains the slip correction C = 1 + (2λ/d)·(a + b·exp(−gg·d/(2λ))), where a, b and gg are the positive, dimensionless slip coefficients. With x = d/(2λ), the ratio of the particle diameter to twice the mean free path, the product x·C for x > 0 is x + a + b·exp(−gg·x). This expression, called the scaled slip correction here, is also defined at x = 0. Its value and slope there are the first two coefficients of its expansion for particles much smaller than the mean free path.
-/

open Real

namespace SlipCorrectionOfASmallSphere

/-- At x = 0, the scaled slip correction x + a + b·exp(−gg·x) has the value a + b. -/
theorem scaled_slip_correction_at_zero (a b gg : ℝ) (ha : 0 < a) (hb : 0 < b) (hgg : 0 < gg) :
    0 + a + b * exp ((-gg) * 0) = a + b := by
  norm_num

/-- The derivative of the scaled slip correction with respect to x, the diameter divided by twice the mean free path, is 1 − b·gg at x = 0. -/
theorem deriv_scaled_slip_correction_at_zero (a b gg : ℝ) (ha : 0 < a) (hb : 0 < b) (hgg : 0 < gg) :
    deriv (fun x ↦ x + a + b * exp ((-gg) * x)) 0 = 1 - b * gg := by
  have hder : HasDerivAt (fun x ↦ x + a + b * exp ((-gg) * x)) _ 0 :=
    ((hasDerivAt_id' _).add_const a).fun_add (((hasDerivAt_id' _).const_mul (-gg)).exp.const_mul b)
  rw [hder.deriv]
  simp
  ring

end SlipCorrectionOfASmallSphere
